import Mathlib

/-!
# The step in the exchange-correlation potential near electron number one: width, shape and dynamical correction

A nucleus of charge z binds on average 1+ω electrons, mixing one- and two-electron ground states with density ratio ρ=n₂/n₁ (atomic units). For small ω, the adiabatic Hartree-exchange-correlation potential has a step of height Δ=I−A (written Dg or Ds), where I=z²/2 and A=kap²/2 are the one-electron ion's ionisation energy and electron affinity. Its width is ℓ=1/(2(z−kap)) and its profile Δ(1−p)(1+ηp), with η=1/(8ℓ²Δ), p=y/(1+y) and y≈ωρ. The truncated large-z expansion is Δ=5z/8−es, with es minus the second-order energy coefficient.

For spatially uniform fractional electron loss, large z and ρ≫1, the orbital phase is taken as S=g·ln(1+y)/(4Δ), where g=(dω/dt)/ω and t is time; −∂S/∂t is the dynamical correction to the potential. Two histories are considered at fixed radius. Exponential: ω=exp(−a·t), with decay rate a and ys=ρ. Linear: ω=ν·tau, with loss rate ν, tau the time left until ω=0, and a=νρ.
-/

open Real

namespace TheStepInTheExchangeCorrelation

/-- With Δ = (z² − kap²)/2, the step width 1/(2(z − kap)) equals (z + kap)/(4Δ). -/
theorem step_width_in_terms_of_jump (z kap Dg : ℝ) (hz : 0 < z) (hkap : 0 < kap) (hne : 2 * (z - kap) ≠ 0)
    (hne1 : 4 * Dg ≠ 0) (eDg : Dg = (z ^ 2 - kap ^ 2) / 2) :
    1 / (2 * (z - kap)) = (z + kap) / (4 * Dg) := by
  subst eDg
  grind

/-- With Δ = (z² − kap²)/2, the shape parameter η = (2(z − kap))²/(8Δ) equals (z − kap)/(z + kap). -/
theorem shape_parameter_in_terms_of_decay_constants (z kap Dg : ℝ) (hz : 0 < z) (hkap : 0 < kap) (hne : 8 * Dg ≠ 0)
    (eDg : Dg = (z ^ 2 - kap ^ 2) / 2) :
    (2 * (z - kap)) ^ 2 / (8 * Dg) = (z - kap) / (z + kap) := by
  subst eDg
  grind

/-- The width (z + kap)/(4Δ), written as a function of 1/z using Δ = 5z/8 − es and kap = √(z² − 2Δ), takes the value 4/5 at 1/z = 0. -/
theorem step_width_at_zero_inverse_charge_eq_four_fifths (es : ℝ) (hes : 0 < es) (hne : 4 * (5 / 8 - es * 0) ≠ 0) :
    (1 + √(1 - 2 * (5 * 0 / 8 - es * 0 ^ 2))) / (4 * (5 / 8 - es * 0)) = 4 / 5 := by
  norm_num

/-- At fixed z, the derivative of the width ℓ with respect to kap at the binding threshold kap = 0 is 1/(2z²). -/
theorem step_width_slope_at_binding_threshold (z : ℝ) (hz : 0 < z) (hne : 2 * (z - 0) ≠ 0) :
    deriv (fun kap ↦ 1 / (2 * (z - kap))) 0 = 1 / (2 * z ^ 2) := by
  have hder : HasDerivAt (fun kap ↦ 1 / (2 * (z - kap))) _ 0 :=
    (hasDerivAt_const _ 1).fun_div (((hasDerivAt_id' _).const_sub z).const_mul 2) (by positivity)
  rw [hder.deriv]
  ring

/-- At fixed z, the derivative of η = (z − kap)/(z + kap) with respect to kap at the binding threshold kap = 0 is −2/z. -/
theorem shape_parameter_slope_at_binding_threshold (z : ℝ) (hz : 0 < z) (hne : z + 0 ≠ 0) :
    deriv (fun kap ↦ (z - kap) / (z + kap)) 0 = (-2) / z := by
  have hder : HasDerivAt (fun kap ↦ (z - kap) / (z + kap)) _ 0 :=
    ((hasDerivAt_id' _).const_sub z).fun_div ((hasDerivAt_id' _).const_add z) (by positivity)
  rw [hder.deriv]
  field_simp
  ring

/-- For the exponential history, with y = ys·exp(−a·t), minus the time derivative of the phase S = −a·ln(1 + y)/(4Δ) equals −a²p/(4Δ), where p = y/(1 + y). -/
theorem dynamical_correction_for_exponential_decay (t a Ds ys : ℝ) (ht : 0 < t) (ha : 0 < a) (hDs : 0 < Ds) (hys : 0 < ys) :
    -deriv (fun t ↦ (-a) * log (1 + ys * exp ((-a) * t)) / (4 * Ds)) t = (-a ^ 2) * (ys * exp ((-a) * t) / (1 + ys * exp ((-a) * t))) / (4 * Ds) := by
  have hder : HasDerivAt (fun t ↦ (-a) * log (1 + ys * exp ((-a) * t)) / (4 * Ds)) _ t :=
    ((((((hasDerivAt_id' _).const_mul (-a)).exp.const_mul ys).const_add 1).log (by positivity)).const_mul (-a)).div_const (4 * Ds)
  rw [hder.deriv]
  ring

/-- For the linear history, with y = a·tau, the derivative of the phase S = −ln(1 + y)/(4Δ·tau) with respect to the remaining time tau equals Δ·[ln(1 + y) − y/(1 + y)]/(2Δ·tau)². -/
theorem dynamical_correction_for_linear_crossing (tau a Ds : ℝ) (htau : 0 < tau) (ha : 0 < a) (hDs : 0 < Ds) :
    deriv (fun tau ↦ (-log (1 + a * tau)) / (4 * Ds * tau)) tau = (log (1 + a * tau) - a * tau / (1 + a * tau)) * Ds / (2 * Ds * tau) ^ 2 := by
  have hder : HasDerivAt (fun tau ↦ (-log (1 + a * tau)) / (4 * Ds * tau)) _ tau :=
    ((((hasDerivAt_id' _).const_mul a).const_add 1).log (by positivity)).fun_neg.fun_div ((hasDerivAt_id' _).const_mul (4 * Ds)) (by positivity)
  rw [hder.deriv]
  ring

end TheStepInTheExchangeCorrelation
